import Mathlib

/-!
# Depletion shell around a metal sphere in an n-type semiconductor

A metal sphere of radius a is embedded in an n-type semiconductor of uniform static permittivity ep. Around it lies a fully depleted shell of thickness w with a sharp outer edge at distance b = a + w from the sphere's centre. The shell contains ionised donors of uniform number density nd, each with charge +q, where q is the positive elementary charge. Beyond the shell the semiconductor is neutral, and its potential is set to zero. The band bending is the potential drop from this neutral bulk to the contact at the sphere's surface. The reduced band bending is the band bending divided by q·nd·a²/(6·ep); in this model it equals 2x³ − 3x² + 1, where x = b/a. The shifted variable is y = x − 1/2.
-/

open Real

namespace DepletionShellAroundAMetalSphere

/-- The expression −q·nd·(2b³/r + r² − 3b²)/(6·ep) for the potential at distance r from the sphere's centre is zero at the depletion edge r = b. -/
theorem shell_potential_zero_at_depletion_edge (b q nd ep : ℝ) (hb : 0 < b) (hq : 0 < q) (hnd : 0 < nd) (hep : 0 < ep) :
    (-q) * nd * (2 * b ^ 3 / b + b ^ 2 - 3 * b ^ 2) / (6 * ep) = 0 := by
  field_simp
  ring

/-- The reduced band bending 2x³ − 3x² + 1 factors into (x − 1)²(2x + 1). -/
theorem reduced_band_bending_factored (x : ℝ) (hx : 0 < x) :
    2 * x ^ 3 - 3 * x ^ 2 + 1 = (x - 1) ^ 2 * (2 * x + 1) := by
  ring

/-- With x = y + 1/2, twice the reduced band bending minus one equals 4y³ − 3y. -/
theorem reduced_band_bending_cubic_without_quadratic_term (y : ℝ) (hy : 0 < y) :
    2 * (2 * (y + 1 / 2) ^ 3 - 3 * (y + 1 / 2) ^ 2 + 1) - 1 = 4 * y ^ 3 - 3 * y := by
  ring

/-- The band bending divided by q·nd/ep, written in terms of the sphere's radius a and the edge distance a + w, equals the flat-layer value w²/2 times the factor 1 + 2w/(3a). -/
theorem band_bending_as_flat_layer_times_curvature_factor (a w : ℝ) (ha : 0 < a) (hw : 0 < w) :
    (2 * (a + w) ^ 3 / a - 3 * (a + w) ^ 2 + a ^ 2) / 6 = w ^ 2 / 2 * (1 + 2 * w / (3 * a)) := by
  field_simp
  ring

end DepletionShellAroundAMetalSphere
